import Mathlib

/-!
# Mixture of one-site and two-site inhibitor orientations on a saturating surface

An inhibitor binds irreversibly to an initially empty surface, occupying one site or two neighbouring sites. With empty fraction s and mean-field probability s² of an empty pair, one-site and two-site molecules bind at rates k₁s and k₂s² per site, with k₁ and k₂ proportional to pressure. In the theorems, b = 2k₂/k₁, tau is the dimensionless exposure ∫k₁dt, and log is the natural logarithm.

The one-site and two-site molecules per site, n₁ and n₂, obey s+n₁+2n₂ = 1, so ds/dtau = −s(1+bs). At saturation (s → 0), n₁ equals log(1+b)/b; x denotes this saturated population. One-site molecules then form the fraction 2x/(1+x) of bound molecules, against 2/(2+b) among the first arrivals. The function g(b) = log(1+b) − 2b/(2+b) is b times the excess of the saturated one-site population over that initial fraction.
-/

open Real

namespace MixtureOfOneSiteAndTwo

/-- For positive b and positive exposure, the empty fraction s = 1/((1+b)·exp(tau) − b) satisfies ds/dtau = −s(1+bs). -/
theorem empty_fraction_satisfies_rate_equation (b tau : ℝ) (hb : 0 < b) (htau : 0 < tau) (hne : (1 + b) * exp tau - b ≠ 0) :
    deriv (fun tau ↦ 1 / ((1 + b) * exp tau - b)) tau = (-(1 / ((1 + b) * exp tau - b))) * (1 + b / ((1 + b) * exp tau - b)) := by
  have hder : HasDerivAt (fun tau ↦ 1 / ((1 + b) * exp tau - b)) _ tau :=
    (hasDerivAt_const _ 1).fun_div (((hasDerivAt_id' _).exp.const_mul (1 + b)).sub_const b) hne
  rw [hder.deriv]
  field_simp
  ring

/-- The empty fraction s = 1/((1+b)·exp(tau) − b) equals 1 at tau = 0. -/
theorem empty_fraction_is_one_at_zero_exposure (b : ℝ) (hb : 0 < b) (hne : (1 + b) * exp 0 - b ≠ 0) :
    1 / ((1 + b) * exp 0 - b) = 1 := by
  norm_num

/-- For positive b, inserting the saturated one-site population x = log(1+b)/b into the one-site molecular fraction 2x/(1+x) gives 2·log(1+b)/(b + log(1+b)). -/
theorem saturated_one_site_molecular_fraction_in_terms_of_b (b : ℝ) (hb : 0 < b) (hne : 1 + log (1 + b) / b ≠ 0) (hne1 : b + log (1 + b) ≠ 0) :
    2 * (log (1 + b) / b) / (1 + log (1 + b) / b) = 2 * log (1 + b) / (b + log (1 + b)) := by
  field_simp

/-- A positive saturated one-site population x is recovered from the one-site molecular fraction f = 2x/(1+x) as x = f/(2 − f). -/
theorem one_site_population_from_molecular_fraction (x : ℝ) (hx : 0 < x) (hne : 2 - 2 * x / (1 + x) ≠ 0) :
    2 * x / (1 + x) / (2 - 2 * x / (1 + x)) = x := by
  field_simp
  ring

/-- For positive b, the derivative of g(b) = log(1+b) − 2b/(2+b) with respect to b is b²/((1+b)(2+b)²). -/
theorem derivative_of_scaled_excess_over_initial_fraction (b : ℝ) (hb : 0 < b) :
    deriv (fun b ↦ log (1 + b) - 2 * b / (2 + b)) b = b ^ 2 / ((1 + b) * (2 + b) ^ 2) := by
  have hder : HasDerivAt (fun b ↦ log (1 + b) - 2 * b / (2 + b)) _ b :=
    (((hasDerivAt_id' _).const_add 1).log (by positivity)).fun_sub (((hasDerivAt_id' _).const_mul 2).fun_div ((hasDerivAt_id' _).const_add 2) (by positivity))
  rw [hder.deriv]
  field_simp
  ring

end MixtureOfOneSiteAndTwo
